import Mathlib

/-!
# Reactive-wall flux with the half-range (Motz–Wise) correction

A dilute species diffuses steadily through a carrier gas to a wall at z = 0, reacting with probability p per impact. Collisions at frequency nu restore the Maxwellian phi in the velocity u (positive away from the wall), with sg = √(k_BT/m) and mean speed vb. The distribution is fz, the continuum density ns + g·z, and the diffusion coefficient Dd. The net flux toward the wall is ks·ns, where the half-range corrected coefficient ks = p/(1 − p/2)·vb/4 comes from balancing one-way fluxes and is taken as given. The uncorrected coefficient is ku = p·vb/4. Two lengths are La = 2·Dd/vb and el = La·(2/p − 1). Across a stagnant layer of thickness dl with outer density no, the corrected and uncorrected fluxes are Jc and Jn. Jr is the flux when a reservoir of density nr feeds the layer instead.
-/

open Real

namespace ReactiveWallFluxWithTheHalf

/-- With the linear density profile n = ns + g·z, the distribution f = phi·(n − u·g/nu) satisfies the steady relaxation equation u·∂f/∂z = nu·(n·phi − f). -/
theorem diffusive_distribution_solves_kinetic_equation (u z sg nu g ns phi fz : ℝ) (hz : 0 < z) (hsg : 0 < sg) (hnu : 0 < nu) (hg : 0 < g)
    (hns : 0 < ns) (ephi : phi = exp ((-u ^ 2) / (2 * sg ^ 2)) / (√(2 * π) * sg))
    (efz : fz = phi * (ns + g * z - u * g / nu)) :
    u * deriv (fun z ↦ exp ((-u ^ 2) / (2 * sg ^ 2)) / (√(2 * π) * sg) * (ns + g * z - u * g / nu)) z = nu * ((ns + g * z) * phi - fz) := by
  subst efz ephi
  have hder : HasDerivAt (fun z ↦ exp ((-u ^ 2) / (2 * sg ^ 2)) / (√(2 * π) * sg) * (ns + g * z - u * g / nu)) _ z :=
    ((((hasDerivAt_id' _).const_mul g).const_add ns).sub_const (u * g / nu)).const_mul (exp ((-u ^ 2) / (2 * sg ^ 2)) / (√(2 * π) * sg))
  rw [hder.deriv]
  field_simp
  ring

/-- The ratio of the uncorrected to the corrected wall rate coefficient is ku/ks = 1 − p/2. -/
theorem uncorrected_to_corrected_coefficient_ratio (sg p vb ks ku : ℝ) (hsg : 0 < sg) (hp : 0 < p) (hne : 1 - p / 2 ≠ 0) (hne1 : ks ≠ 0)
    (evb : vb = √(8 / π) * sg) (eks : ks = p / (1 - p / 2) * vb / 4) (eku : ku = p * vb / 4) :
    ku / ks = 1 - p / 2 := by
  subst eku eks evb
  field_simp

/-- At reaction probability 1, the corrected wall rate coefficient is twice the uncorrected one. -/
theorem corrected_coefficient_doubles_at_unit_reaction_probability (sg : ℝ) (hsg : 0 < sg) :
    1 / (1 - 1 / 2) * (√(8 / π) * sg) / 4 / (1 * (√(8 / π) * sg) / 4) = 2 := by
  field_simp
  ring

/-- The corrected surface resistance 1/ks equals the uncorrected resistance 4/(p·vb) minus 2/vb. -/
theorem correction_lowers_surface_resistance (sg p vb ks : ℝ) (hsg : 0 < sg) (hp : 0 < p) (hne : 1 - p / 2 ≠ 0) (hne1 : ks ≠ 0)
    (evb : vb = √(8 / π) * sg) (eks : ks = p / (1 - p / 2) * vb / 4) :
    1 / ks = 4 / (p * vb) - 2 / vb := by
  subst eks evb
  field_simp
  ring

/-- The extrapolation length Dd/ks of the corrected wall law equals el = La·(2/p − 1). -/
theorem corrected_extrapolation_length (sg Dd p vb La el ks : ℝ) (hsg : 0 < sg) (hDd : 0 < Dd) (hp : 0 < p)
    (hne : 1 - p / 2 ≠ 0) (hne1 : ks ≠ 0) (evb : vb = √(8 / π) * sg) (eLa : La = 2 * Dd / vb)
    (eel : el = La * (2 / p - 1)) (eks : ks = p / (1 - p / 2) * vb / 4) :
    Dd / ks = el := by
  subst eks eel eLa evb
  field_simp
  ring

/-- The extrapolation length Dd/ku of the uncorrected wall law equals el + La. -/
theorem uncorrected_extrapolation_length (sg Dd p vb La el ku : ℝ) (hsg : 0 < sg) (hDd : 0 < Dd) (hp : 0 < p)
    (evb : vb = √(8 / π) * sg) (eLa : La = 2 * Dd / vb) (eel : el = La * (2 / p - 1))
    (eku : ku = p * vb / 4) :
    Dd / ku = el + La := by
  subst eku eel eLa evb
  ring

/-- For the stagnant layer, the ratio of the corrected wall density Jc/ks to the uncorrected wall density Jn/ku is (1 − p/2) times the flux ratio Jc/Jn. -/
theorem wall_density_ratio_from_flux_ratio (sg Dd dl no p vb ks Jc ku Jn : ℝ) (hsg : 0 < sg) (hDd : 0 < Dd) (hdl : 0 < dl)
    (hno : 0 < no) (hp : 0 < p) (hne : 1 - p / 2 ≠ 0) (hne1 : dl / Dd + 1 / ks ≠ 0)
    (hne2 : ks ≠ 0) (evb : vb = √(8 / π) * sg) (eks : ks = p / (1 - p / 2) * vb / 4)
    (eJc : Jc = no / (dl / Dd + 1 / ks)) (eku : ku = p * vb / 4)
    (eJn : Jn = no / (dl / Dd + 1 / ku)) :
    Jc / ks / (Jn / ku) = (1 - p / 2) * Jc / Jn := by
  subst eJn eku eJc eks evb
  field_simp

/-- The flux Jr = nr/(dl/Dd + 4/(p·vb)) satisfies the matching condition at the outer plane of the layer. With the continuum density n = Jr·(dl/Dd + 1/ks) there, the one-way flux toward the wall, n·vb/4 + Jr/2, equals the flux nr·vb/4 emitted by the reservoir. -/
theorem reservoir_flux_satisfies_flux_matching (sg Dd dl nr p vb Jr ks : ℝ) (hsg : 0 < sg) (hDd : 0 < Dd) (hdl : 0 < dl) (hnr : 0 < nr)
    (hp : 0 < p) (hne : 1 - p / 2 ≠ 0) (hne1 : ks ≠ 0) (evb : vb = √(8 / π) * sg)
    (eJr : Jr = nr / (dl / Dd + 4 / (p * vb))) (eks : ks = p / (1 - p / 2) * vb / 4) :
    Jr * (dl / Dd + 1 / ks) * vb / 4 + Jr / 2 = nr * vb / 4 := by
  subst eks eJr evb
  field_simp
  ring

end ReactiveWallFluxWithTheHalf
